import Mathlib

/-!
# Carbon activities of a gas and the water-gas shift

An ideal gas of CO, CO₂, H₂ and H₂O can exchange carbon with a solid through 2 CO = C + CO₂ (the Boudouard reaction), with equilibrium constant k1, and through CO + H₂ = C + H₂O, with equilibrium constant k2. Each reaction assigns the gas a carbon activity relative to graphite, the value at which its reaction Gibbs energy is zero: k1·p1²/p2 and k2·p1·p3/p4. Here p1, p2, p3 and p4 are the partial pressures of CO, CO₂, H₂ and H₂O, divided by the standard pressure.

In the derivatives, the water-gas shift CO + H₂O = CO₂ + H₂ proceeds alone at constant temperature and total pressure. There p1 to p4 are the initial values, and y is the amount by which the shift has lowered those of CO and H₂O and raised those of CO₂ and H₂.
-/

open Real

namespace CarbonActivitiesOfAGasAnd

/-- The carbon activity from the Boudouard reaction divided by that from CO + H₂ = C + H₂O equals k1/k2 divided by the reaction quotient of the water-gas shift. -/
theorem activity_ratio_eq_constant_ratio_div_shift_quotient (k1 k2 p1 p2 p3 p4 : ℝ) (hk1 : 0 < k1) (hk2 : 0 < k2) (hp1 : 0 < p1) (hp2 : 0 < p2)
    (hp3 : 0 < p3) (hp4 : 0 < p4) :
    k1 * p1 ^ 2 / p2 / (k2 * p1 * p3 / p4) = k1 / k2 / (p2 * p3 / (p1 * p4)) := by
  field_simp

/-- The derivative with respect to y of the logarithm of the Boudouard carbon activity, taken without its constant factor k1, is −2/(p1 − y) − 1/(p2 + y). -/
theorem deriv_log_boudouard_activity (p1 p2 y : ℝ) (hp1 : 0 < p1) (hp2 : 0 < p2) (hy : 0 < y) (hne : p1 - y ≠ 0) :
    deriv (fun y ↦ log ((p1 - y) ^ 2 / (p2 + y))) y = (-2) / (p1 - y) - 1 / (p2 + y) := by
  have hder : HasDerivAt (fun y ↦ log ((p1 - y) ^ 2 / (p2 + y))) _ y :=
    ((((hasDerivAt_id' _).const_sub p1).fun_pow 2).fun_div ((hasDerivAt_id' _).const_add p2) (by positivity)).log (by positivity)
  rw [hder.deriv]
  field_simp
  ring

/-- The derivative with respect to y of the logarithm of the carbon activity from CO + H₂ = C + H₂O, taken without its constant factor k2, is −1/(p1 − y) + 1/(p3 + y) + 1/(p4 − y). -/
theorem deriv_log_co_h2_activity (p1 p3 p4 y : ℝ) (hp1 : 0 < p1) (hp3 : 0 < p3) (hp4 : 0 < p4) (hy : 0 < y)
    (hne : p4 - y ≠ 0) (hne1 : p1 - y ≠ 0) :
    deriv (fun y ↦ log ((p1 - y) * (p3 + y) / (p4 - y))) y = (-1) / (p1 - y) + 1 / (p3 + y) + 1 / (p4 - y) := by
  have hder : HasDerivAt (fun y ↦ log ((p1 - y) * (p3 + y) / (p4 - y))) _ y :=
    ((((hasDerivAt_id' _).const_sub p1).fun_mul ((hasDerivAt_id' _).const_add p3)).fun_div ((hasDerivAt_id' _).const_sub p4) hne).log (by positivity)
  rw [hder.deriv]
  field_simp
  ring

end CarbonActivitiesOfAGasAnd
